import Mathlib

/-!
# Reciprocal Energy in a Solid Solution (A,B)(C,D)

A solid solution (A,B)(C,D) has one metal site, filled by A or B, and one nonmetal site, filled by C or D, per formula unit. Occupation is random and independent on the two sublattices. x is the fraction of B on the metal sites, y the fraction of D on the nonmetal sites. GAC, GBC, GAD and GBD are the Gibbs energies of the end-members per mole of formula units, and Gref is their average weighted by the occupation probabilities. Grec is the Gibbs energy of the exchange reaction BC + AD → AC + BD.

The deviations from the equimolar composition are u = x − 1/2 and v = y − 1/2. The part of Gref bilinear in them is Grec·u·v. Divided by |Grec|, it is −u·v for Grec < 0 and u·v for Grec > 0.
-/

open Real

namespace ReciprocalEnergyInASolidSolution

/-- The weighted average Gref of the end-member Gibbs energies equals a part linear in the site fractions x and y plus x·y·Grec. -/
theorem gref_eq_linear_part_add_xy_grec (x y GAC GBC GAD GBD Grec Gref : ℝ) (hx : 0 < x) (hy : 0 < y)
    (eGrec : Grec = GAC + GBD - GBC - GAD)
    (eGref : Gref = (1 - x) * (1 - y) * GAC + x * (1 - y) * GBC + (1 - x) * y * GAD + x * y * GBD) :
    Gref = GAC + x * (GBC - GAC) + y * (GAD - GAC) + x * y * Grec := by
  subst eGref eGrec
  ring

/-- For the deviations u and v of the site fractions from 1/2, −u·v plus half the sum of their squares equals half the square of their difference. -/
theorem neg_uv_add_half_sum_sq_eq_half_sq_sub (u v : ℝ) :
    (-u) * v + (u ^ 2 + v ^ 2) / 2 = (u - v) ^ 2 / 2 := by
  ring

/-- For the deviations u and v of the site fractions from 1/2, u·v plus half the sum of their squares equals half the square of their sum. -/
theorem uv_add_half_sum_sq_eq_half_sq_add (u v : ℝ) :
    u * v + (u ^ 2 + v ^ 2) / 2 = (u + v) ^ 2 / 2 := by
  ring

end ReciprocalEnergyInASolidSolution
